import Mathlib

/-!
# Intermediate state of a type-I superconducting ellipsoid

A type-I superconducting ellipsoid is in equilibrium in a uniform applied field ha along a principal axis with demagnetizing factor nd. Penetration depth and domain-wall energy are neglected, the normal metal is nonmagnetic, and mu is the vacuum permeability μ₀.

In the intermediate state, normal layers of volume fraction xf carry all the flux. With mean flux density bb and critical field hc, the free energy density above the zero-field superconductor is mu·hc²·xf/2 + bb²/(2·mu·xf), the cost of making the layers normal plus their field energy.

In the last theorem the critical field is hp = p0 − p1·tt − p2·tt², with temperature tt and positive coefficients p0, p1, p2. The Gibbs energy densities of the intermediate and Meissner states, both measured from the normal state, are taken as premises: gI = −mu·(hp − ha)²/(2·nd) and gM = −mu·hp²/2 + mu·ha²/(2·(1 − nd)).
-/

open Real

namespace IntermediateStateOfATypeI

/-- At fixed mean flux density bb, the derivative of the free energy density with respect to the normal fraction xf vanishes at xf = bb/(mu·hc). -/
theorem free_energy_stationary_in_normal_fraction (hc bb mu : ℝ) (hhc : 0 < hc) (hbb : 0 < bb) (hmu : 0 < mu) :
    deriv (fun xf ↦ mu * hc ^ 2 * xf / 2 + bb ^ 2 / (2 * mu * xf)) (bb / (mu * hc)) = 0 := by
  have hder : HasDerivAt (fun xf ↦ mu * hc ^ 2 * xf / 2 + bb ^ 2 / (2 * mu * xf)) _ (bb / (mu * hc)) :=
    (((hasDerivAt_id' _).const_mul (mu * hc ^ 2)).div_const 2).fun_add ((hasDerivAt_const _ (bb ^ 2)).fun_div ((hasDerivAt_id' _).const_mul (2 * mu)) (by positivity))
  rw [hder.deriv]
  field_simp
  ring

/-- At the normal fraction xf = bb/(mu·hc), the cost of making the layers normal and their field energy add up to hc·bb per unit sample volume. -/
theorem free_energy_at_stationary_normal_fraction (hc bb mu : ℝ) (hhc : 0 < hc) (hbb : 0 < bb) (hmu : 0 < mu) :
    mu * hc ^ 2 * (bb / (mu * hc)) / 2 + bb ^ 2 / (2 * mu * (bb / (mu * hc))) = hc * bb := by
  field_simp
  ring

/-- For a positive demagnetizing factor nd ≠ 1, the Gibbs energy density of the Meissner state minus that of the intermediate state equals mu·(ha − (1 − nd)·hp)²/(2·nd·(1 − nd)). -/
theorem meissner_minus_intermediate_gibbs_energy (nd ha mu tt p0 p1 p2 hp gI gM : ℝ) (hnd : 0 < nd) (hha : 0 < ha) (hmu : 0 < mu)
    (htt : 0 < tt) (hp0 : 0 < p0) (hp1 : 0 < p1) (hp2 : 0 < p2) (hne : 2 * (1 - nd) ≠ 0)
    (hne1 : 2 * nd * (1 - nd) ≠ 0) (ehp : hp = p0 - p1 * tt - p2 * tt ^ 2)
    (egI : gI = (-mu) * (hp - ha) ^ 2 / (2 * nd))
    (egM : gM = (-mu) * hp ^ 2 / 2 + mu * ha ^ 2 / (2 * (1 - nd))) :
    gM - gI = mu * (ha - (1 - nd) * hp) ^ 2 / (2 * nd * (1 - nd)) := by
  subst egM egI ehp
  grind

end IntermediateStateOfATypeI
